import Mathlib

/-!
# Decay of a pressure ripple into an elastic plate

A pressure ripple q cos(k x) acts on the straight, frictionless edge of a homogeneous, isotropic, linearly elastic plate. The plate fills the half-plane y ≥ 0 and is in generalised plane stress without body forces; the ripple's stresses and displacements vanish at great depth. x is the position along the edge, y the depth, q the pressure amplitude and k the wavenumber (2π divided by the ripple's period). Sxx and Syy are the ripple's normal stresses along x and y, tension positive, and Sxy is its shear stress. Em is Young's modulus and nu Poisson's ratio. z stands for the dimensionless depth k y. a is a positive length, set equal to the depth when the fields of point forces are added; π exp(−k a)/a is the integral of cos(k t)/(t² + a²) over all real t.
-/

open Real

namespace DecayOfAPressureRippleInto

/-- The x-derivative of the normal stress along the edge equals minus the y-derivative of the shear stress. This is the balance of forces in the x direction for the ripple's stress field. -/
theorem stress_equilibrium_along_edge (x y k q : ℝ) (hy : 0 < y) (hk : 0 < k) (hq : 0 < q) :
    deriv (fun x ↦ (-q) * (1 - k * y) * exp ((-k) * y) * cos (k * x)) x = -deriv (fun y ↦ (-q) * k * y * exp ((-k) * y) * sin (k * x)) y := by
  have hder1 : HasDerivAt (fun x ↦ (-q) * (1 - k * y) * exp ((-k) * y) * cos (k * x)) _ x :=
    ((hasDerivAt_id' _).const_mul k).cos.const_mul ((-q) * (1 - k * y) * exp ((-k) * y))
  have hder2 : HasDerivAt (fun y ↦ (-q) * k * y * exp ((-k) * y) * sin (k * x)) _ y :=
    (((hasDerivAt_id' _).const_mul ((-q) * k)).fun_mul ((hasDerivAt_id' _).const_mul (-k)).exp).mul_const (sin (k * x))
  rw [hder1.deriv, hder2.deriv]
  ring

/-- The x-derivative of the shear stress equals minus the y-derivative of the normal stress in the depth direction. This is the balance of forces in the y direction for the ripple's stress field. -/
theorem stress_equilibrium_in_depth_direction (x y k q : ℝ) (hy : 0 < y) (hk : 0 < k) (hq : 0 < q) :
    deriv (fun x ↦ (-q) * k * y * exp ((-k) * y) * sin (k * x)) x = -deriv (fun y ↦ (-q) * (1 + k * y) * exp ((-k) * y) * cos (k * x)) y := by
  have hder1 : HasDerivAt (fun x ↦ (-q) * k * y * exp ((-k) * y) * sin (k * x)) _ x :=
    ((hasDerivAt_id' _).const_mul k).sin.const_mul ((-q) * k * y * exp ((-k) * y))
  have hder2 : HasDerivAt (fun y ↦ (-q) * (1 + k * y) * exp ((-k) * y) * cos (k * x)) _ y :=
    (((((hasDerivAt_id' _).const_mul k).const_add 1).const_mul (-q)).fun_mul ((hasDerivAt_id' _).const_mul (-k)).exp).mul_const (cos (k * x))
  rw [hder1.deriv, hder2.deriv]
  ring

/-- At the edge, y = 0, the expression for the normal stress in the depth direction equals minus the pressure ripple q cos(k x). -/
theorem depth_normal_stress_at_edge_eq_neg_pressure (x k q : ℝ) (hk : 0 < k) (hq : 0 < q) :
    (-q) * (1 + k * 0) * exp ((-k) * 0) * cos (k * x) = (-q) * cos (k * x) := by
  norm_num

/-- Minus the derivative of π exp(−k a)/a with respect to a, divided by 2a, equals π (1 + k a) exp(−k a)/(2a³). -/
theorem neg_deriv_integral_value_div_two_a (k a : ℝ) (hk : 0 < k) (ha : 0 < a) :
    (-deriv (fun a ↦ π * exp ((-k) * a) / a) a) / (2 * a) = π * (1 + k * a) * exp ((-k) * a) / (2 * a ^ 3) := by
  have hder : HasDerivAt (fun a ↦ π * exp ((-k) * a) / a) _ a :=
    (((hasDerivAt_id' _).const_mul (-k)).exp.const_mul π).fun_div (hasDerivAt_id' _) (by positivity)
  rw [hder.deriv]
  ring

/-- The amplitude of the normal stress in the depth direction, relative to its edge value, is (1 + z) exp(−z). Its derivative with respect to z is −z exp(−z). -/
theorem deriv_depth_normal_stress_amplitude_ratio (z : ℝ) (hz : 0 < z) :
    deriv (fun z ↦ (1 + z) * exp (-z)) z = (-z) * exp (-z) := by
  have hder : HasDerivAt (fun z ↦ (1 + z) * exp (-z)) _ z :=
    ((hasDerivAt_id' _).const_add 1).fun_mul (hasDerivAt_id' _).fun_neg.exp
  rw [hder.deriv]
  ring

/-- The x-derivative of the displacement along the edge equals the normal strain (Sxx − nu Syy)/Em given by Hooke's law. -/
theorem normal_strain_along_edge_eq_hooke (x y k q Em nu Sxx Syy : ℝ) (hy : 0 < y) (hk : 0 < k) (hq : 0 < q) (hEm : 0 < Em)
    (hnu : 0 < nu) (eSxx : Sxx = (-q) * (1 - k * y) * exp ((-k) * y) * cos (k * x))
    (eSyy : Syy = (-q) * (1 + k * y) * exp ((-k) * y) * cos (k * x)) :
    deriv (fun x ↦ (-q) / (Em * k) * (1 - nu - (1 + nu) * k * y) * exp ((-k) * y) * sin (k * x)) x = (Sxx - nu * Syy) / Em := by
  subst eSyy eSxx
  have hder : HasDerivAt (fun x ↦ (-q) / (Em * k) * (1 - nu - (1 + nu) * k * y) * exp ((-k) * y) * sin (k * x)) _ x :=
    ((hasDerivAt_id' _).const_mul k).sin.const_mul ((-q) / (Em * k) * (1 - nu - (1 + nu) * k * y) * exp ((-k) * y))
  rw [hder.deriv]
  field_simp
  ring

/-- The y-derivative of the displacement in the depth direction equals the normal strain (Syy − nu Sxx)/Em given by Hooke's law. -/
theorem normal_strain_in_depth_direction_eq_hooke (x y k q Em nu Sxx Syy : ℝ) (hy : 0 < y) (hk : 0 < k) (hq : 0 < q) (hEm : 0 < Em)
    (hnu : 0 < nu) (eSxx : Sxx = (-q) * (1 - k * y) * exp ((-k) * y) * cos (k * x))
    (eSyy : Syy = (-q) * (1 + k * y) * exp ((-k) * y) * cos (k * x)) :
    deriv (fun y ↦ q / (Em * k) * (2 + (1 + nu) * k * y) * exp ((-k) * y) * cos (k * x)) y = (Syy - nu * Sxx) / Em := by
  subst eSyy eSxx
  have hder : HasDerivAt (fun y ↦ q / (Em * k) * (2 + (1 + nu) * k * y) * exp ((-k) * y) * cos (k * x)) _ y :=
    (((((hasDerivAt_id' _).const_mul ((1 + nu) * k)).const_add 2).const_mul (q / (Em * k))).fun_mul ((hasDerivAt_id' _).const_mul (-k)).exp).mul_const (cos (k * x))
  rw [hder.deriv]
  field_simp
  ring

/-- The y-derivative of the displacement along the edge plus the x-derivative of the displacement in the depth direction equals the shear strain 2(1 + nu) Sxy/Em given by Hooke's law. -/
theorem shear_strain_eq_hooke (x y k q Em nu Sxy : ℝ) (hy : 0 < y) (hk : 0 < k) (hq : 0 < q) (hEm : 0 < Em)
    (hnu : 0 < nu) (eSxy : Sxy = (-q) * k * y * exp ((-k) * y) * sin (k * x)) :
    deriv (fun y ↦ (-q) / (Em * k) * (1 - nu - (1 + nu) * k * y) * exp ((-k) * y) * sin (k * x)) y + deriv (fun x ↦ q / (Em * k) * (2 + (1 + nu) * k * y) * exp ((-k) * y) * cos (k * x)) x = 2 * (1 + nu) * Sxy / Em := by
  subst eSxy
  have hder1 : HasDerivAt (fun y ↦ (-q) / (Em * k) * (1 - nu - (1 + nu) * k * y) * exp ((-k) * y) * sin (k * x)) _ y :=
    (((((hasDerivAt_id' _).const_mul ((1 + nu) * k)).const_sub (1 - nu)).const_mul ((-q) / (Em * k))).fun_mul ((hasDerivAt_id' _).const_mul (-k)).exp).mul_const (sin (k * x))
  have hder2 : HasDerivAt (fun x ↦ q / (Em * k) * (2 + (1 + nu) * k * y) * exp ((-k) * y) * cos (k * x)) _ x :=
    ((hasDerivAt_id' _).const_mul k).cos.const_mul (q / (Em * k) * (2 + (1 + nu) * k * y) * exp ((-k) * y))
  rw [hder1.deriv, hder2.deriv]
  field_simp
  ring

end DecayOfAPressureRippleInto
